import Mathlib

/-!
# Reignition delay and minimum duty cycle of a pulsed discharge

A discharge is pulsed with on-time ton, off-time toff, period Tp and duty cycle Dd; time t restarts in each phase. Electrons are lost by attachment and at walls at the constant rate nd per electron. Their only source is ionisation, at rate ni during pulses, giving the net growth rate gr = ni − nd > 0 before saturation. n0 is the electron density at switch-off or, in the logistic formulas, at switch-on. The reignition delay nd·toff/gr is the time needed to regain the switch-off density; Dm = nd/ni is the minimum duty cycle. Saturation is either a hard ceiling or logistic, with density nlog approaching nc. Msym is the unsaturated gain per period, xst the logistic end-of-pulse fixed point. One variant has a separate off-phase loss rate noff. For independent electrons without saturation, Qt is the probability that one electron's line is extinct by time t.
-/

open Real

namespace ReignitionDelayAndMinimumDutyCycle

/-- The off-phase density n(t) = n0·exp(−nd·t) satisfies dn/dt = −nd·n. -/
theorem off_phase_density_solves_decay_equation (t nd n0 : ℝ) (ht : 0 < t) (hnd : 0 < nd) (hn0 : 0 < n0) :
    deriv (fun t ↦ n0 * exp ((-nd) * t)) t = (-nd) * n0 * exp ((-nd) * t) := by
  have hder : HasDerivAt (fun t ↦ n0 * exp ((-nd) * t)) _ t :=
    ((hasDerivAt_id' _).const_mul (-nd)).exp.const_mul n0
  rw [hder.deriv]
  ring

/-- The density n(t) = n0·exp(gr·t − nd·toff) during the next pulse satisfies dn/dt = (ni − nd)·n. -/
theorem on_phase_density_solves_growth_equation (t nd gr toff n0 ni : ℝ) (ht : 0 < t) (hnd : 0 < nd) (hgr : 0 < gr) (htoff : 0 < toff)
    (hn0 : 0 < n0) (eni : ni = nd + gr) :
    deriv (fun t ↦ n0 * exp (gr * t - nd * toff)) t = (ni - nd) * n0 * exp (gr * t - nd * toff) := by
  subst eni
  have hder : HasDerivAt (fun t ↦ n0 * exp (gr * t - nd * toff)) _ t :=
    (((hasDerivAt_id' _).const_mul gr).sub_const (nd * toff)).exp.const_mul n0
  rw [hder.deriv]
  ring

/-- The reignition delay nd·toff/gr equals toff·Dm/(1 − Dm). -/
theorem reignition_delay_in_terms_of_minimum_duty_cycle (nd gr toff ni Dm : ℝ) (hnd : 0 < nd) (hgr : 0 < gr) (htoff : 0 < toff)
    (hne : 1 - Dm ≠ 0) (eni : ni = nd + gr) (eDm : Dm = nd / ni) :
    nd * toff / gr = toff * Dm / (1 - Dm) := by
  subst eDm eni
  grind

/-- With s = nd/gr, the slope of the reignition delay against the off-time, the minimum duty cycle is Dm = s/(1 + s). -/
theorem minimum_duty_cycle_from_delay_slope (nd gr ni Dm : ℝ) (hnd : 0 < nd) (hgr : 0 < gr) (eni : ni = nd + gr) (eDm : Dm = nd / ni) :
    nd / gr / (1 + nd / gr) = Dm := by
  subst eDm eni
  field_simp
  ring

/-- The pulse length Dd·Tp minus the reignition delay after an off-time (1 − Dd)·Tp, taken as a fraction of the period, equals (Dd − Dm)/(1 − Dm). -/
theorem plateau_fraction_in_terms_of_duty_cycles (nd gr Tp Dd ni Dm : ℝ) (hnd : 0 < nd) (hgr : 0 < gr) (hTp : 0 < Tp) (hDd : 0 < Dd)
    (hne : 1 - Dm ≠ 0) (eni : ni = nd + gr) (eDm : Dm = nd / ni) :
    (Dd * Tp - nd * (1 - Dd) * Tp / gr) / Tp = (Dd - Dm) / (1 - Dm) := by
  subst eDm eni
  grind

/-- The density nlog = 1/[1/nc + (1/n0 − 1/nc)·exp(−gr·t)] satisfies the logistic equation d(nlog)/dt = gr·(1 − nlog/nc)·nlog. -/
theorem logistic_density_solves_logistic_equation (t gr n0 nc nlog : ℝ) (ht : 0 < t) (hgr : 0 < gr) (hn0 : 0 < n0) (hnc : 0 < nc)
    (hne : 1 / nc + (1 / n0 - 1 / nc) * exp ((-gr) * t) ≠ 0)
    (enlog : nlog = 1 / (1 / nc + (1 / n0 - 1 / nc) * exp ((-gr) * t))) :
    deriv (fun t ↦ 1 / (1 / nc + (1 / n0 - 1 / nc) * exp ((-gr) * t))) t = gr * (1 - nlog / nc) * nlog := by
  subst enlog
  have hder : HasDerivAt (fun t ↦ 1 / (1 / nc + (1 / n0 - 1 / nc) * exp ((-gr) * t))) _ t :=
    (hasDerivAt_const _ 1).fun_div ((((hasDerivAt_id' _).const_mul (-gr)).exp.const_mul (1 / n0 - 1 / nc)).const_add (1 / nc)) hne
  rw [hder.deriv]
  grind

/-- At switch-on, t = 0, the logistic density 1/[1/nc + (1/n0 − 1/nc)·exp(−gr·t)] equals n0. -/
theorem logistic_density_initial_value (gr n0 nc : ℝ) (hgr : 0 < gr) (hn0 : 0 < n0) (hnc : 0 < nc)
    (hne : 1 / nc + (1 / n0 - 1 / nc) * exp ((-gr) * 0) ≠ 0) :
    1 / (1 / nc + (1 / n0 - 1 / nc) * exp ((-gr) * 0)) = n0 := by
  norm_num

/-- With Msym = exp(gr·ton − nd·toff), the value xst = nc·(1 − 1/Msym)/(1 − exp(−gr·ton)), if nonzero, is a fixed point of the map 1/x′ = 1/(Msym·x) + (1 − exp(−gr·ton))/nc between successive end-of-pulse densities x and x′. -/
theorem logistic_pulse_map_fixed_point (nd gr toff ton nc Msym xst : ℝ) (hnd : 0 < nd) (hgr : 0 < gr) (htoff : 0 < toff)
    (hton : 0 < ton) (hnc : 0 < nc) (hne : 1 - exp ((-gr) * ton) ≠ 0) (hne1 : Msym * xst ≠ 0)
    (hne2 : xst ≠ 0) (eMsym : Msym = exp (gr * ton - nd * toff))
    (exst : xst = nc * (1 - 1 / Msym) / (1 - exp ((-gr) * ton))) :
    1 / (Msym * xst) + (1 - exp ((-gr) * ton)) / nc = 1 / xst := by
  subst exst eMsym
  grind

/-- At fixed on-phase growth rate gr, the threshold duty cycle noff/(gr + noff) has the derivative gr/(gr + noff)² with respect to the off-phase loss rate noff. -/
theorem threshold_derivative_in_off_phase_loss_rate (gr noff : ℝ) (hgr : 0 < gr) (hnoff : 0 < noff) :
    deriv (fun noff ↦ noff / (gr + noff)) noff = gr / (gr + noff) ^ 2 := by
  have hder : HasDerivAt (fun noff ↦ noff / (gr + noff)) _ noff :=
    (hasDerivAt_id' _).fun_div ((hasDerivAt_id' _).const_add gr) (by positivity)
  rw [hder.deriv]
  ring

/-- The extinction probability Qt = nd·(1 − exp(−gr·t))/(ni − nd·exp(−gr·t)) satisfies the branching equation d(Qt)/dt = nd + ni·Qt² − (ni + nd)·Qt. -/
theorem extinction_probability_solves_branching_equation (t nd gr ni Qt : ℝ) (ht : 0 < t) (hnd : 0 < nd) (hgr : 0 < gr)
    (hne : ni - nd * exp ((-gr) * t) ≠ 0) (hne1 : nd + gr - nd * exp ((-gr) * t) ≠ 0)
    (eni : ni = nd + gr)
    (eQt : Qt = nd * (1 - exp ((-gr) * t)) / (ni - nd * exp ((-gr) * t))) :
    deriv (fun t ↦ nd * (1 - exp ((-gr) * t)) / (nd + gr - nd * exp ((-gr) * t))) t = nd + ni * Qt ^ 2 - (ni + nd) * Qt := by
  subst eQt eni
  have hder : HasDerivAt (fun t ↦ nd * (1 - exp ((-gr) * t)) / (nd + gr - nd * exp ((-gr) * t))) _ t :=
    ((((hasDerivAt_id' _).const_mul (-gr)).exp.const_sub 1).const_mul nd).fun_div ((((hasDerivAt_id' _).const_mul (-gr)).exp.const_mul nd).const_sub (nd + gr)) hne1
  rw [hder.deriv]
  grind

/-- The extinction probability Qt = nd·(1 − exp(−gr·t))/(ni − nd·exp(−gr·t)) satisfies the branching equation in its factored form, d(Qt)/dt = (1 − Qt)·(nd − ni·Qt). -/
theorem extinction_probability_solves_factored_equation (t nd gr ni Qt : ℝ) (ht : 0 < t) (hnd : 0 < nd) (hgr : 0 < gr)
    (hne : ni - nd * exp ((-gr) * t) ≠ 0) (hne1 : nd + gr - nd * exp ((-gr) * t) ≠ 0)
    (eni : ni = nd + gr)
    (eQt : Qt = nd * (1 - exp ((-gr) * t)) / (ni - nd * exp ((-gr) * t))) :
    deriv (fun t ↦ nd * (1 - exp ((-gr) * t)) / (nd + gr - nd * exp ((-gr) * t))) t = (1 - Qt) * (nd - ni * Qt) := by
  subst eQt eni
  have hder : HasDerivAt (fun t ↦ nd * (1 - exp ((-gr) * t)) / (nd + gr - nd * exp ((-gr) * t))) _ t :=
    ((((hasDerivAt_id' _).const_mul (-gr)).exp.const_sub 1).const_mul nd).fun_div ((((hasDerivAt_id' _).const_mul (-gr)).exp.const_mul nd).const_sub (nd + gr)) hne1
  rw [hder.deriv]
  grind

end ReignitionDelayAndMinimumDutyCycle
